import Mathlib

/-!
# Spin and charge gaps of the half-filled Kondo lattice at strong coupling

The half-filled hypercubic Kondo lattice has exchange Js (J), hopping ts (t) and coordination number zs (z), all positive. For J ≫ zt, energies are expanded through second order in t around on-site singlets. The band factor gk (γₖ) averages exp(ik·δ) over neighbour vectors δ; it is 1 at k=0 and −1 at Q=(π,…,π). omk is the triplet excitation energy and Eplus the electron addition energy; replacing γₖ by −γₖ in Eplus gives the removal energy.

These coefficients of t²/J from perturbation theory are premises: cbond=−2/3, the energy of a bond between singlets; ctdiag=−2, that of a bond touching a triplet; cthop=2, the triplet hopping amplitude; cddiag=−1/12, the energy change per bond touching a doublon (doubly occupied site), relative to the ground state; cthree=1/6, the doublon's amplitude per two-step path. The theorems verify the algebra combining them.
-/

open Real

namespace SpinAndChargeGapsOfThe

/-- With z/2 bonds per site, each contributing −2t²/(3J), the second-order ground-state energy per site is −zt²/(3J). -/
theorem ground_state_second_order_energy_per_site (Js ts zs cbond : ℝ) (hJs : 0 < Js) (hts : 0 < ts) (hzs : 0 < zs)
    (ecbond : cbond = (-2) / 3) :
    zs * cbond * ts ^ 2 / (2 * Js) = (-zs) * ts ^ 2 / (3 * Js) := by
  subst ecbond
  ring

/-- The triplet cost J, the energy change of the z adjacent bonds and the triplet hopping term add up to the excitation energy J − 4zt²/(3J) + 2zt²γₖ/J. The identity is stated for γₖ > 0. -/
theorem triplet_dispersion_from_bond_terms (Js ts zs gk cbond ctdiag cthop omk : ℝ) (hJs : 0 < Js) (hts : 0 < ts) (hzs : 0 < zs)
    (hgk : 0 < gk) (ecbond : cbond = (-2) / 3) (ectdiag : ctdiag = -2) (ecthop : cthop = 2)
    (eomk : omk = Js - 4 * zs * ts ^ 2 / (3 * Js) + 2 * zs * ts ^ 2 * gk / Js) :
    Js + zs * (ctdiag - cbond) * ts ^ 2 / Js + zs * cthop * gk * ts ^ 2 / Js = omk := by
  subst eomk ecthop ectdiag ecbond
  ring

/-- The doublon cost 3J/4, the first-order hopping −ztγₖ/2, the energy change of the z adjacent bonds and the non-returning two-step paths add up to the addition energy 3J/4 − ztγₖ/2 + (t²/J)(z²γₖ²/6 − z/4). The identity is stated for γₖ > 0. -/
theorem addition_energy_from_doublon_terms (Js ts zs gk Eplus cddiag cthree : ℝ) (hJs : 0 < Js) (hts : 0 < ts) (hzs : 0 < zs)
    (hgk : 0 < gk)
    (eEplus : Eplus = 3 * Js / 4 - zs * ts * gk / 2 + ts ^ 2 / Js * (zs ^ 2 * gk ^ 2 / 6 - zs / 4))
    (ecddiag : cddiag = (-1) / 12) (ecthree : cthree = 1 / 6) :
    3 * Js / 4 - zs * ts * gk / 2 + zs * cddiag * ts ^ 2 / Js + cthree * (zs ^ 2 * gk ^ 2 - zs) * ts ^ 2 / Js = Eplus := by
  subst ecthree ecddiag eEplus
  ring

/-- At γₖ = 1 the addition energy equals 3J/4 − zt/2 + z(2z − 3)t²/(12J), the second-order expression for the quasiparticle gap. -/
theorem quasiparticle_gap_as_addition_energy_at_zone_centre (Js ts zs : ℝ) (hJs : 0 < Js) (hts : 0 < ts) (hzs : 0 < zs) :
    3 * Js / 4 - zs * ts * 1 / 2 + ts ^ 2 / Js * (zs ^ 2 * 1 ^ 2 / 6 - zs / 4) = 3 * Js / 4 - zs * ts / 2 + zs * (2 * zs - 3) * ts ^ 2 / (12 * Js) := by
  ring

/-- The addition energy at γₖ = 1 plus the removal energy at γₖ = −1 equals 3J/2 − zt + z(2z − 3)t²/(6J), the second-order expression for the charge gap. -/
theorem charge_gap_as_sum_of_addition_and_removal_edges (Js ts zs : ℝ) (hJs : 0 < Js) (hts : 0 < ts) (hzs : 0 < zs) :
    3 * Js / 4 - zs * ts * 1 / 2 + ts ^ 2 / Js * (zs ^ 2 * 1 ^ 2 / 6 - zs / 4) + (3 * Js / 4 + zs * ts * (-1) / 2 + ts ^ 2 / Js * (zs ^ 2 * (-1) ^ 2 / 6 - zs / 4)) = 3 * Js / 2 - zs * ts + zs * (2 * zs - 3) * ts ^ 2 / (6 * Js) := by
  ring

/-- The addition and removal energies, both at γₖ = 0, sum to 3J/2 − zt²/(2J), the second-order expression for the direct gap. -/
theorem direct_gap_as_addition_plus_removal_at_zero_band_factor (Js ts zs : ℝ) (hJs : 0 < Js) (hts : 0 < ts) (hzs : 0 < zs) :
    3 * Js / 4 - zs * ts * 0 / 2 + ts ^ 2 / Js * (zs ^ 2 * 0 ^ 2 / 6 - zs / 4) + (3 * Js / 4 + zs * ts * 0 / 2 + ts ^ 2 / Js * (zs ^ 2 * 0 ^ 2 / 6 - zs / 4)) = 3 * Js / 2 - zs * ts ^ 2 / (2 * Js) := by
  ring

/-- The second-order charge gap, taken as twice the addition energy at γₖ = 1, minus the spin gap, taken as the triplet energy at γₖ = −1, equals J/2 − zt + z(2z + 17)t²/(6J). -/
theorem charge_gap_minus_spin_gap (Js ts zs : ℝ) (hJs : 0 < Js) (hts : 0 < ts) (hzs : 0 < zs) :
    2 * (3 * Js / 4 - zs * ts * 1 / 2 + ts ^ 2 / Js * (zs ^ 2 * 1 ^ 2 / 6 - zs / 4)) - (Js - 4 * zs * ts ^ 2 / (3 * Js) + 2 * zs * ts ^ 2 * (-1) / Js) = Js / 2 - zs * ts + zs * (2 * zs + 17) * ts ^ 2 / (6 * Js) := by
  ring

end SpinAndChargeGapsOfThe
